import Mathlib

/-!
# Output power of a resonant-tunnelling diode oscillator

A resonant-tunnelling diode drives an oscillator. Measured from the centre of the falling branch, its current is the cubic −3J/(2D)·v + 2J/D³·v³ in the voltage v. D is the voltage from peak to valley. J is the current drop between them in the first theorem, and that drop per diode area in the theorems on area.

The junction voltage is sinusoidal, and harmonic voltages are neglected. A series resistance rr carries the current of the junction and its capacitance C. With G₀ the peak magnitude of the negative differential conductance and w the angular frequency, q = rr·w²·C²/G₀ and r = G₀·rr.

For the area A, C = cc·A, with cc the capacitance per area; D, J, cc and rr do not depend on A. The power there is the leading form for small r, 3·J·A·D/16·(1 − q)² with q = 2·D·A·rr·w²·cc²/(3·J).
-/

open Real

namespace OutputPowerOfAResonantTunnelling

/-- The cubic current at v = −D/2 exceeds that at v = D/2 by exactly J. -/
theorem cubic_current_drop_from_peak_to_valley (J D : ℝ) (hJ : 0 < J) (hD : 0 < D) :
    (-3) * J / (2 * D) * ((-D) / 2) + 2 * J / D ^ 3 * ((-D) / 2) ^ 3 - ((-3) * J / (2 * D) * (D / 2) + 2 * J / D ^ 3 * (D / 2) ^ 3) = J := by
  field_simp
  ring

/-- With r set to zero, the closed form for the output power at the optimum amplitude, divided by the current drop and the peak-to-valley voltage, equals 3(1 − q)²/16. -/
theorem optimal_power_at_zero_r (q : ℝ) (hq : 0 < q) (hne : 1 - 2 * 0 + √((1 - 2 * 0) ^ 2 + 3 * 0 * (1 - 0 - q)) ≠ 0) :
    (1 - 0 - q) / (1 - 2 * 0 + √((1 - 2 * 0) ^ 2 + 3 * 0 * (1 - 0 - q))) * (2 * (1 - 0 - q) - (1 - 2 * 0) * ((1 - 0 - q) / (1 - 2 * 0 + √((1 - 2 * 0) ^ 2 + 3 * 0 * (1 - 0 - q))))) / 4 = 3 * (1 - q) ^ 2 / 16 := by
  simp
  ring

/-- The derivative of the output power with respect to the diode area A is zero at A = J/(2·D·rr·w²·cc²). -/
theorem power_stationary_in_diode_area (J D w cc rr : ℝ) (hJ : 0 < J) (hD : 0 < D) (hw : 0 < w) (hcc : 0 < cc) (hrr : 0 < rr) :
    deriv (fun A ↦ 3 * J * A * D / 16 * (1 - 2 * D * A * rr * w ^ 2 * cc ^ 2 / (3 * J)) ^ 2) (J / (2 * D * rr * w ^ 2 * cc ^ 2)) = 0 := by
  have hder : HasDerivAt (fun A ↦ 3 * J * A * D / 16 * (1 - 2 * D * A * rr * w ^ 2 * cc ^ 2 / (3 * J)) ^ 2) _ (J / (2 * D * rr * w ^ 2 * cc ^ 2)) :=
    ((((hasDerivAt_id' _).const_mul (3 * J)).mul_const D).div_const 16).fun_mul ((((((((hasDerivAt_id' _).const_mul (2 * D)).mul_const rr).mul_const (w ^ 2)).mul_const (cc ^ 2)).div_const (3 * J)).const_sub 1).fun_pow 2)
  rw [hder.deriv]
  field_simp
  ring

/-- At the diode area J/(2·D·rr·w²·cc²), the output power is J²/(24·rr·w²·cc²). -/
theorem power_at_stationary_diode_area (J D w cc rr : ℝ) (hJ : 0 < J) (hD : 0 < D) (hw : 0 < w) (hcc : 0 < cc) (hrr : 0 < rr) :
    3 * J * (J / (2 * D * rr * w ^ 2 * cc ^ 2)) * D / 16 * (1 - 2 * D * (J / (2 * D * rr * w ^ 2 * cc ^ 2)) * rr * w ^ 2 * cc ^ 2 / (3 * J)) ^ 2 = J ^ 2 / (24 * rr * w ^ 2 * cc ^ 2) := by
  field_simp
  ring

end OutputPowerOfAResonantTunnelling
